import Mathlib

/-!
# Variance of a block mean after bilinear demosaicing of a Bayer frame

Each colour plane is bilinearly interpolated from a Bayer frame whose pixels have independent noise of equal variance v, without gain, rounding or clipping. Consider the mean over an interior L × L block, where L is the side in pixels, even and at least 2. Its variance is L⁻⁴ times the sum over lags (d₁, d₂) of the pair count (L − |d₁|)(L − |d₂|) times the covariance averaged over a 2 × 2 cell.

For green, the nonzero averaged covariances are 5v/8 at zero lag and v/4, v/16, v/32 at lags (1,0), (1,1), (2,0), each representing four equivalent lags. For red and blue they are (v/4)·a(d₁)·a(d₂), with a(0) = 3/2, a(±1) = 1, a(±2) = 1/4, and a zero otherwise. The theorems take these sums as given and simplify them algebraically, in units of v, for real L > 0.
-/

open Real

namespace VarianceOfABlockMeanAfter

/-- The lag sum for the variance of the green block mean, divided by L⁴ and in units of v, equals (2/L²)(1 − 7/(8L) + 1/(8L²)). -/
theorem green_block_variance_sum_closed_form (L : ℝ) (hL : 0 < L) :
    (5 * L ^ 2 / 8 + L * (L - 1) + (L - 1) ^ 2 / 4 + L * (L - 2) / 8) / L ^ 4 = 2 / L ^ 2 * (1 - 7 / (8 * L) + 1 / (8 * L ^ 2)) := by
  field_simp
  ring

/-- The factorised lag sum for the variance of the red or blue block mean, divided by L⁴ and in units of v, equals (4/L²)(1 − 3/(4L))². -/
theorem red_blue_block_variance_sum_closed_form (L : ℝ) (hL : 0 < L) :
    (3 * L / 2 + 2 * (L - 1) + (L - 2) / 2) ^ 2 / (4 * L ^ 4) = 4 / L ^ 2 * (1 - 3 / (4 * L)) ^ 2 := by
  field_simp
  ring

end VarianceOfABlockMeanAfter
